import Mathlib

/-!
# Surface-potential functions of a MOS structure with split quasi-Fermi levels

A uniformly doped p-type semiconductor forms the body of a MOS structure. Carriers obey Boltzmann statistics, and both quasi-Fermi levels are constant in depth. The surface potential x and the splitting v of the quasi-Fermi levels (electron level below hole level) are in units of kT/q. The ratio r is (nᵢ/N)², with nᵢ the intrinsic density and N the hole density at zero potential.

Fn and Fp are two expressions for the square of the surface field in units of 2NkT/εₛ, where εₛ is the permittivity of the semiconductor. In Fn the acceptor density is N(1 − r·e^(−v)), which makes the body neutral at zero potential for the given v. In Fp it is N(1 − r), which does so only for v = 0. Where the names Fn and Fp do not appear, the expressions are written out.
-/

open Real

namespace SurfacePotentialFunctionsOfAMos

/-- The expression Fp equals Fn minus the term r(1 − e^(−v))·x, which is linear in the surface potential. -/
theorem fp_eq_fn_sub_linear_term (x r v Fn Fp : ℝ) (hr : 0 < r) (hv : 0 < v)
    (eFn : Fn = exp (-x) + x - 1 + r * exp (-v) * (exp x - x - 1))
    (eFp : Fp = exp (-x) + x - 1 + r * (exp (x - v) - x - exp (-v))) :
    Fp = Fn - r * (1 - exp (-v)) * x := by
  subst eFp eFn
  simp only [Real.exp_add, Real.exp_sub, Real.exp_neg]
  field_simp
  ring

/-- The derivative of Fn with respect to the surface potential x is the product (1 − e^(−x))(1 + r·e^(−v)·e^x). -/
theorem deriv_fn_eq_product (x r v : ℝ) (hr : 0 < r) (hv : 0 < v) :
    deriv (fun x ↦ exp (-x) + x - 1 + r * exp (-v) * (exp x - x - 1)) x = (1 - exp (-x)) * (1 + r * exp (-v) * exp x) := by
  have hder : HasDerivAt (fun x ↦ exp (-x) + x - 1 + r * exp (-v) * (exp x - x - 1)) _ x :=
    (((hasDerivAt_id' _).fun_neg.exp.fun_add (hasDerivAt_id' _)).sub_const 1).fun_add ((((hasDerivAt_id' _).exp.fun_sub (hasDerivAt_id' _)).sub_const 1).const_mul (r * exp (-v)))
  rw [hder.deriv]
  simp only [Real.exp_add, Real.exp_sub, Real.exp_neg]
  field_simp
  ring

/-- At zero surface potential, the derivative of Fp with respect to x is −r(1 − e^(−v)). -/
theorem deriv_fp_at_zero_potential (r v : ℝ) (hr : 0 < r) (hv : 0 < v) :
    deriv (fun x ↦ exp (-x) + x - 1 + r * (exp (x - v) - x - exp (-v))) 0 = (-r) * (1 - exp (-v)) := by
  have hder : HasDerivAt (fun x ↦ exp (-x) + x - 1 + r * (exp (x - v) - x - exp (-v))) _ 0 :=
    (((hasDerivAt_id' _).fun_neg.exp.fun_add (hasDerivAt_id' _)).sub_const 1).fun_add (((((hasDerivAt_id' _).sub_const v).exp.fun_sub (hasDerivAt_id' _)).sub_const (exp (-v))).const_mul r)
  rw [hder.deriv]
  simp
  ring

end SurfacePotentialFunctionsOfAMos
